import Mathlib

/-!
# Attachment instability: determinant threshold and weak recombination

A steady discharge containing electrons, negative ions and positive ions is sustained by an electron beam and field ionisation. Its linear stability is studied with attachment, ionisation and electron drift following the local field E instantly; the beam source, gas density N, detachment frequency and recombination coefficient stay fixed.

a is the ratio of negative-ion to electron density, q the share of negative-ion loss due to ion–ion recombination, and f the share of ion-pair production due to field ionisation. si is d ln(ionisation frequency)/d ln(E/N); the attachment slope is defined likewise. W relates the perturbations by δE/E = −(1/W) δnₑ/nₑ, with nₑ the electron density, and B = si/W. The Jacobian is that of the electron and negative-ion balances, with time in units of the inverse attachment frequency. Its determinant vanishes when the attachment slope divided by W equals 1 + AD.
-/

open Real

namespace AttachmentInstabilityDeterminantThresholdAndWeak

/-- The threshold quantity AD is the sum of f(B − 1)(1 + q)/2, which does not depend on the negative-ion-to-electron density ratio a, and a term that depends on a only through the factor 1/(1 + 2a). -/
theorem determinant_threshold_eq_plateau_add_electronegativity_term (a si W q f B AD : ℝ) (ha : 0 < a) (hsi : 0 < si) (hW : 0 < W) (hq : 0 < q) (hf : 0 < f)
    (eB : B = si / W) (eAD : AD = (f * (B - 1) * (1 + a + q * a) + 1 - q) / (1 + 2 * a)) :
    AD = f * (B - 1) * (1 + q) / 2 + (1 - q) / (1 + 2 * a) * (1 + f * (B - 1) / 2) := by
  subst eAD eB
  field_simp
  ring

/-- The threshold quantity AD is the sum of f(B − 1), its value when recombination accounts for all negative-ion loss, and a term with the factor 1 − q, the share lost by detachment. -/
theorem determinant_threshold_eq_full_recombination_value_add_detachment_term (a si W q f B AD : ℝ) (ha : 0 < a) (hsi : 0 < si) (hW : 0 < W) (hq : 0 < q) (hf : 0 < f)
    (eB : B = si / W) (eAD : AD = (f * (B - 1) * (1 + a + q * a) + 1 - q) / (1 + 2 * a)) :
    AD = f * (B - 1) + (1 - q) * (1 - a * f * (B - 1)) / (1 + 2 * a) := by
  subst eAD eB
  field_simp
  ring

/-- For an attachment slope of W(1 + 1/a), the derivative of the Jacobian determinant with respect to the recombination share q, taken at q = 0 with a, f, si and W fixed, is (f(B − 1) − 1/a)/a. -/
theorem deriv_jacobian_determinant_at_zero_recombination_share (a si W f B : ℝ) (ha : 0 < a) (hsi : 0 < si) (hW : 0 < W) (hf : 0 < f) (eB : B = si / W) :
    deriv (fun q ↦ q / (a * (1 + a)) * ((1 - W * (1 + 1 / a) / W) * (1 + 2 * a) + f * (si / W - 1) * (1 + a + q * a) + 1 - q)) 0 = (f * (B - 1) - 1 / a) / a := by
  subst eB
  have hder : HasDerivAt (fun q ↦ q / (a * (1 + a)) * ((1 - W * (1 + 1 / a) / W) * (1 + 2 * a) + f * (si / W - 1) * (1 + a + q * a) + 1 - q)) _ 0 :=
    ((hasDerivAt_id' _).div_const (a * (1 + a))).fun_mul (((((((hasDerivAt_id' _).mul_const a).const_add (1 + a)).const_mul (f * (si / W - 1))).const_add ((1 - W * (1 + 1 / a) / W) * (1 + 2 * a))).add_const 1).fun_sub (hasDerivAt_id' _))
  rw [hder.deriv]
  field_simp
  ring

end AttachmentInstabilityDeterminantThresholdAndWeak
